import Mathlib

/-!
# Size-consistency defect of ratio-scaled triples corrections

Ratio scaling replaces the triples energy T by T*=T·F/M, where M and F are the MP2 and MP2-F12 correlation energies. All three are negative and assumed additive over noninteracting fragments. The defect D is T* of the whole minus that of the parts.

Fragment 1 has m1=−M, t1=T/M, s1=F/M; likewise fragments 2 and 3. Also x=m2/m1, mtot=m1+m2+m3, and tw, sw are the m-weighted means of t, s.

In a basis model with cardinal numbers Xs, Ys, the quantities t1 and f1=−F are basis-independent, and −M is mx1=f1(1−a1/Xs³); likewise for fragment 2. There D=kk/(Xs³−aa), with kk=f1·f2(t1−t2)(a1−a2)/(f1+f2) and aa the f-weighted mean of a1, a2.

The separated dimer has mz=−M, tz=T/M, sz=F/M. Interaction adds −em, −et, −ef to its M, T, F; lam is a common factor multiplying these increments.
-/

open Real

namespace SizeConsistencyDefectOfRatioScaled

/-- For two noninteracting fragments, the scaled triples energy of the whole minus that of the parts is D = μ(t1 − t2)(s1 − s2), where μ = m1·m2/(m1 + m2). -/
theorem two_fragment_defect_eq_product_of_mismatches (m1 m2 t1 t2 s1 s2 : ℝ) (hm1 : 0 < m1) (hm2 : 0 < m2) (ht1 : 0 < t1) (ht2 : 0 < t2)
    (hs1 : 0 < s1) (hs2 : 0 < s2) (hne : (-m1) - m2 ≠ 0) :
    ((-t1) * m1 - t2 * m2) * ((-s1) * m1 - s2 * m2) / ((-m1) - m2) + s1 * t1 * m1 + s2 * t2 * m2 = m1 * m2 / (m1 + m2) * (t1 - t2) * (s1 - s2) := by
  field_simp
  ring

/-- With m2 = x·m1, the prefactor m1·m2/(m1 + m2) of the two-fragment defect equals m1·x/(1 + x). -/
theorem defect_prefactor_in_terms_of_size_ratio (m1 x : ℝ) (hm1 : 0 < m1) (hx : 0 < x) :
    m1 * (x * m1) / (m1 + x * m1) = m1 * x / (1 + x) := by
  field_simp

/-- For three noninteracting fragments, the defect equals mtot times the covariance of the ratios t and s, taken with weights m1/mtot, m2/mtot and m3/mtot. -/
theorem three_fragment_defect_eq_weighted_covariance (m1 m2 m3 t1 t2 t3 s1 s2 s3 mtot sw tw : ℝ) (hm1 : 0 < m1) (hm2 : 0 < m2) (hm3 : 0 < m3)
    (ht1 : 0 < t1) (ht2 : 0 < t2) (ht3 : 0 < t3) (hs1 : 0 < s1) (hs2 : 0 < s2) (hs3 : 0 < s3)
    (emtot : mtot = m1 + m2 + m3) (esw : sw = (m1 * s1 + m2 * s2 + m3 * s3) / mtot)
    (etw : tw = (m1 * t1 + m2 * t2 + m3 * t3) / mtot) :
    (-mtot) * sw * tw + m1 * s1 * t1 + m2 * s2 * t2 + m3 * s3 * t3 = m1 * (t1 - tw) * (s1 - sw) + m2 * (t2 - tw) * (s2 - sw) + m3 * (t3 - tw) * (s3 - sw) := by
  subst etw esw emtot
  field_simp
  ring

/-- In the basis model, the difference of the scale factors f1/mx1 and f2/mx2, multiplied by mx1·mx2, equals f1·f2(a1 − a2)/Xs³. -/
theorem scale_factor_mismatch_in_basis_model (f1 f2 a1 a2 Xs mx1 mx2 : ℝ) (hf1 : 0 < f1) (hf2 : 0 < f2) (ha1 : 0 < a1) (ha2 : 0 < a2)
    (hXs : 0 < Xs) (hne : mx1 ≠ 0) (hne1 : mx2 ≠ 0) (emx1 : mx1 = f1 * (1 - a1 / Xs ^ 3))
    (emx2 : mx2 = f2 * (1 - a2 / Xs ^ 3)) :
    mx1 * mx2 * (f1 / mx1 - f2 / mx2) = f1 * f2 * (a1 - a2) / Xs ^ 3 := by
  subst emx2 emx1
  grind

/-- Two-point inverse-cube extrapolation from cardinal numbers Xs and Ys, applied to a defect of the form kk/(X³ − aa) with positive kk and aa, leaves −kk·aa/((Xs³ − aa)(Ys³ − aa)). -/
theorem defect_residue_after_two_point_extrapolation (kk aa Xs Ys : ℝ) (hkk : 0 < kk) (haa : 0 < aa) (hXs : 0 < Xs) (hYs : 0 < Ys)
    (hne : Ys ^ 3 - Xs ^ 3 ≠ 0) (hne1 : Ys ^ 3 - aa ≠ 0) (hne2 : Xs ^ 3 - aa ≠ 0)
    (hne3 : (Xs ^ 3 - aa) * (Ys ^ 3 - aa) ≠ 0) :
    (Ys ^ 3 * kk / (Ys ^ 3 - aa) - Xs ^ 3 * kk / (Xs ^ 3 - aa)) / (Ys ^ 3 - Xs ^ 3) = (-kk) * aa / ((Xs ^ 3 - aa) * (Ys ^ 3 - aa)) := by
  field_simp
  ring

/-- The magnitude of the scaled triples energy of the interacting dimer (lam = 1) exceeds that of the separated dimer, scaled as a whole, by exactly sz·et + tz(ef − sz·em) + (et − tz·em)(ef − sz·em)/(mz + em), an amount that may have either sign. -/
theorem scaled_triples_magnitude_change_on_interaction (mz tz sz em et ef : ℝ) (hmz : 0 < mz) (htz : 0 < tz) (hsz : 0 < sz) (hem : 0 < em)
    (het : 0 < et) (hef : 0 < ef) :
    (tz * mz + et) * (sz * mz + ef) / (mz + em) - tz * sz * mz = sz * et + tz * (ef - sz * em) + (et - tz * em) * (ef - sz * em) / (mz + em) := by
  field_simp
  ring

/-- When all three interaction increments carry the factor lam, the derivative of the magnitude of the dimer's scaled triples energy with respect to lam, at lam = 0, is sz·et + tz(ef − sz·em). -/
theorem scaled_triples_magnitude_slope_at_zero_interaction (mz tz sz em et ef : ℝ) (hmz : 0 < mz) (htz : 0 < tz) (hsz : 0 < sz) (hem : 0 < em)
    (het : 0 < et) (hef : 0 < ef) (hne : mz + 0 * em ≠ 0) :
    deriv (fun lam ↦ (tz * mz + lam * et) * (sz * mz + lam * ef) / (mz + lam * em)) 0 = sz * et + tz * (ef - sz * em) := by
  have hder : HasDerivAt (fun lam ↦ (tz * mz + lam * et) * (sz * mz + lam * ef) / (mz + lam * em)) _ 0 :=
    ((((hasDerivAt_id' _).mul_const et).const_add (tz * mz)).fun_mul (((hasDerivAt_id' _).mul_const ef).const_add (sz * mz))).fun_div (((hasDerivAt_id' _).mul_const em).const_add mz) (by positivity)
  rw [hder.deriv]
  field_simp
  ring

/-- For three fragments, mtot times the weighted covariance of t and s, minus the two-fragment defect of fragments 1 and 2, equals the two-fragment defect between fragment 3 and the union of 1 and 2. The union has weight m1 + m2 and the m-weighted mean ratios of its two members. -/
theorem covariance_splits_into_within_and_between_groups (m1 m2 m3 t1 t2 t3 s1 s2 s3 mtot sw tw : ℝ) (hm1 : 0 < m1) (hm2 : 0 < m2) (hm3 : 0 < m3)
    (ht1 : 0 < t1) (ht2 : 0 < t2) (ht3 : 0 < t3) (hs1 : 0 < s1) (hs2 : 0 < s2) (hs3 : 0 < s3)
    (emtot : mtot = m1 + m2 + m3) (esw : sw = (m1 * s1 + m2 * s2 + m3 * s3) / mtot)
    (etw : tw = (m1 * t1 + m2 * t2 + m3 * t3) / mtot) :
    m1 * (t1 - tw) * (s1 - sw) + m2 * (t2 - tw) * (s2 - sw) + m3 * (t3 - tw) * (s3 - sw) - m1 * m2 * (t1 - t2) * (s1 - s2) / (m1 + m2) = (m1 + m2) * m3 / mtot * ((m1 * t1 + m2 * t2) / (m1 + m2) - t3) * ((m1 * s1 + m2 * s2) / (m1 + m2) - s3) := by
  subst etw esw emtot
  field_simp
  ring

end SizeConsistencyDefectOfRatioScaled
